import Mathlib

/-!
# Strain shift of the [001] conduction valleys in tensile silicon on relaxed SiGe

A coherent silicon layer on relaxed SiGe(001) has in-plane tensile strain es = εxx = εyy and a stress-free surface. With the elastic constants k11 = C₁₁ and k12 = C₁₂, the strain along the growth axis z is εzz = −2·k12·es/k11. The strain trace is trs = 2·es + εzz, the tetragonal strain is qs = εzz − es, and the in-plane stress is sg = es·(k11 − k12)·(k11 + 2·k12)/k11.

The dilation and shear deformation potentials of the Δ valleys are xd = Ξd and xu = Ξu, and acs = xd + xu/3 is the conduction-edge shift per relative volume change. To first order in strain, the two valleys along ±z shift in energy by xd·trs + xu·εzz. These relations are premises, and es, k11, k12, xd and xu are taken positive. The theorems are algebraic identities between forms of this shift.
-/

open Real

namespace StrainShiftOfTheConductionValleys

/-- With εzz = −2·k12·es/k11, the z-valley shift xd·(2·es + εzz) + xu·εzz equals the dilation term acs·trs plus the shear term (2/3)·xu·qs. -/
theorem z_valley_shift_eq_dilation_plus_shear (es k11 k12 xd xu acs qs trs : ℝ) (hes : 0 < es) (hk11 : 0 < k11) (hk12 : 0 < k12)
    (hxd : 0 < xd) (hxu : 0 < xu) (eacs : acs = xd + xu / 3)
    (eqs : qs = (-es) * (1 + 2 * k12 / k11)) (etrs : trs = 2 * es * (1 - k12 / k11)) :
    xd * (2 * es - 2 * k12 * es / k11) + xu * ((-2) * k12 * es / k11) = acs * trs + 2 * xu * qs / 3 := by
  subst etrs eqs eacs
  ring

/-- For the strains of the layer with a free surface, the z-valley shift acs·trs + (2/3)·xu·qs equals (2·es/(3·k11))·[3·acs·(k11 − k12) − xu·(k11 + 2·k12)]. -/
theorem z_valley_shift_in_terms_of_in_plane_strain (es k11 k12 xd xu acs qs trs : ℝ) (hes : 0 < es) (hk11 : 0 < k11) (hk12 : 0 < k12)
    (hxd : 0 < xd) (hxu : 0 < xu) (eacs : acs = xd + xu / 3)
    (eqs : qs = (-es) * (1 + 2 * k12 / k11)) (etrs : trs = 2 * es * (1 - k12 / k11)) :
    acs * trs + 2 * xu * qs / 3 = 2 * es / (3 * k11) * (3 * acs * (k11 - k12) - xu * (k11 + 2 * k12)) := by
  subst etrs eqs eacs
  field_simp
  ring

/-- For k11 ≠ k12 and the in-plane stress sg set by the substrate, the z-valley shift written in terms of stress, 2·acs·sg/(k11 + 2·k12) − 2·xu·sg/(3·(k11 − k12)), equals (2·es/(3·k11))·[3·acs·(k11 − k12) − xu·(k11 + 2·k12)]. -/
theorem z_valley_shift_stress_form_eq_strain_form (es k11 k12 xd xu acs sg : ℝ) (hes : 0 < es) (hk11 : 0 < k11) (hk12 : 0 < k12)
    (hxd : 0 < xd) (hxu : 0 < xu) (hne : 3 * (k11 - k12) ≠ 0) (eacs : acs = xd + xu / 3)
    (esg : sg = es * (k11 - k12) * (k11 + 2 * k12) / k11) :
    2 * acs * sg / (k11 + 2 * k12) - 2 * xu * sg / (3 * (k11 - k12)) = 2 * es / (3 * k11) * (3 * acs * (k11 - k12) - xu * (k11 + 2 * k12)) := by
  subst esg eacs
  grind

end StrainShiftOfTheConductionValleys
